import Mathlib

/-!
# The two-configuration singlet pair in Coulson–Fischer and valence-bond form

Two electrons form a singlet on two equivalent centres, with spatial function Ψ = c1·g(1)g(2) − c2·u(1)u(2). The orbitals g (even) and u (odd) are real and orthonormal; g1, g2, u1, u2 are their values at electrons 1 and 2. The Coulson–Fischer orbitals are a = pa·g + qa·u and b = pa·g − qa·u; their overlap, (c1 − c2)/(c1 + c2), is taken as given.

A and B are real, normalised orbitals exchanged by inversion, with overlap sv, 0 < sv < 1, and values A1, A2, B1, B2 at the two electrons. The values of g = (A + B)/√(2(1 + sv)) and u = (A − B)/√(2(1 − sv)) are gA1, gA2, uA1, uA2. For atomic orbitals A and B, Ccov multiplies the covalent term A(1)B(2) + B(1)A(2) in Ψ, and Cion the ionic term A(1)A(2) + B(1)B(2). All quantities enter as real numbers.
-/

open Real

namespace TheTwoConfigurationSingletPairIn

/-- For positive c1 and c2, with pa = √c1/√(c1 + c2) and qa = √c2/√(c1 + c2), the Coulson–Fischer pair a(1)b(2) + b(1)a(2) equals 2Ψ/(c1 + c2). -/
theorem coulson_fischer_pair_proportional_to_two_configuration_pair (c1 c2 g1 g2 u1 u2 pa qa : ℝ) (hc1 : 0 < c1) (hc2 : 0 < c2) (epa : pa = √c1 / √(c1 + c2))
    (eqa : qa = √c2 / √(c1 + c2)) :
    (pa * g1 + qa * u1) * (pa * g2 - qa * u2) + (pa * g1 - qa * u1) * (pa * g2 + qa * u2) = 2 * (c1 * g1 * g2 - c2 * u1 * u2) / (c1 + c2) := by
  subst eqa epa
  grind

/-- With g and u the normalised sum and difference of two orbitals A and B of overlap sv, the pair A(1)B(2) + B(1)A(2) equals (1 + sv)·g(1)g(2) − (1 − sv)·u(1)u(2). -/
theorem symmetrised_pair_as_two_configurations (A1 A2 B1 B2 sv gA1 gA2 uA1 uA2 : ℝ) (hsv : 0 < sv) (hne : √(2 * (1 - sv)) ≠ 0)
    (egA1 : gA1 = (A1 + B1) / √(2 * (1 + sv))) (egA2 : gA2 = (A2 + B2) / √(2 * (1 + sv)))
    (euA1 : uA1 = (A1 - B1) / √(2 * (1 - sv))) (euA2 : uA2 = (A2 - B2) / √(2 * (1 - sv))) :
    (1 + sv) * gA1 * gA2 - (1 - sv) * uA1 * uA2 = A1 * B2 + B1 * A2 := by
  subst euA2 euA1 egA2 egA1
  grind

/-- With g and u built from the atomic orbitals A and B, Ψ is the sum of the covalent term with coefficient Ccov = c1/(2(1 + sv)) + c2/(2(1 − sv)) and the ionic term with coefficient Cion = c1/(2(1 + sv)) − c2/(2(1 − sv)). -/
theorem two_configuration_pair_splits_into_covalent_and_ionic_terms (c1 c2 A1 A2 B1 B2 sv Ccov Cion gA1 gA2 uA1 uA2 : ℝ) (hc1 : 0 < c1) (hc2 : 0 < c2)
    (hsv : 0 < sv) (hne : 2 * (1 - sv) ≠ 0) (hne1 : √(2 * (1 - sv)) ≠ 0)
    (eCcov : Ccov = c1 / (2 * (1 + sv)) + c2 / (2 * (1 - sv)))
    (eCion : Cion = c1 / (2 * (1 + sv)) - c2 / (2 * (1 - sv)))
    (egA1 : gA1 = (A1 + B1) / √(2 * (1 + sv))) (egA2 : gA2 = (A2 + B2) / √(2 * (1 + sv)))
    (euA1 : uA1 = (A1 - B1) / √(2 * (1 - sv))) (euA2 : uA2 = (A2 - B2) / √(2 * (1 - sv))) :
    c1 * gA1 * gA2 - c2 * uA1 * uA2 = Ccov * (A1 * B2 + B1 * A2) + Cion * (A1 * A2 + B1 * B2) := by
  subst euA2 euA1 egA2 egA1 eCion eCcov
  grind

/-- At the Heitler–London ratio c2/c1 = (1 − sv)/(1 + sv), the Coulson–Fischer overlap (c1 − c2)/(c1 + c2) equals the atomic overlap sv. -/
theorem coulson_fischer_overlap_equals_atomic_overlap_at_heitler_london_ratio (c1 sv : ℝ) (hc1 : 0 < c1) (hsv : 0 < sv) (hne : c1 + c1 * (1 - sv) / (1 + sv) ≠ 0) :
    (c1 - c1 * (1 - sv) / (1 + sv)) / (c1 + c1 * (1 - sv) / (1 + sv)) = sv := by
  field_simp
  ring

/-- For c2 = c1, the ratio Cion/Ccov of the ionic to the covalent coefficient equals −sv. -/
theorem ionic_to_covalent_ratio_is_minus_overlap_at_equal_coefficients (c1 sv : ℝ) (hc1 : 0 < c1) (hsv : 0 < sv)
    (hne : c1 / (2 * (1 + sv)) + c1 / (2 * (1 - sv)) ≠ 0) (hne1 : 2 * (1 - sv) ≠ 0) :
    (c1 / (2 * (1 + sv)) - c1 / (2 * (1 - sv))) / (c1 / (2 * (1 + sv)) + c1 / (2 * (1 - sv))) = -sv := by
  grind

end TheTwoConfigurationSingletPairIn
